import Mathlib

/-!
# Second-order kinetics and a reverse reaction at a rotating disk electrode

Cobalt ions are reduced at a rotating disk at fixed potential. Cathodic current densities count as positive. The ratio of surface to bulk concentration is 1 − i/i_L, where i is the net current density and i_L its transport-limited value. The kinetic current density i_k is what the reduction alone would carry if the surface concentration equalled the bulk concentration.

Two cases are considered. In the first, reduction is second order in the surface concentration and has no reverse reaction; x is i_k/i_L. In the second, reduction is first order and cobalt also dissolves. Here ja is the magnitude of the anodic partial current density, independent of the surface concentration, jd is i_k − ja, jl is i_L, and jnet is i. Thus ja + jd is i_k.
-/

open Real

namespace SecondOrderKineticsAndAReverse

/-- For second-order reduction, the ratio y = i_k/i given by y = 1/2 + x + √(x + 1/4) satisfies the rate equation y = (y − x)². -/
theorem second_order_current_ratio_solves_rate_equation (x : ℝ) (hx : 0 < x) :
    1 / 2 + x + √(x + 1 / 4) = (1 / 2 + √(x + 1 / 4)) ^ 2 := by
  grind

/-- If the reciprocal of the net current density is 1/jd + (ja + jd)/(jd·jl), then the net current density equals the first-order cathodic partial current density minus the anodic one. -/
theorem net_current_with_dissolution_satisfies_current_balance (ja jd jl jnet : ℝ) (hja : 0 < ja) (hjd : 0 < jd) (hjl : 0 < jl)
    (ejnet : jnet = 1 / (1 / jd + (ja + jd) / (jd * jl))) :
    jnet = (ja + jd) * (1 - jnet / jl) - ja := by
  subst ejnet
  field_simp
  ring

end SecondOrderKineticsAndAReverse
